import Mathlib

/-!
# Bow and stress of a free crystal plate with a dopant profile through its thickness

A free circular crystal plate (radius Rr, thickness H, bottom face z = 0) bends because a dopant's stress-free in-plane strain varies with height z. Linear elasticity, uniform elastic constants and small deformations are assumed. The displacements at (x, y, z) are taken as u_x = x(e0+k(z−H/2)) and u_z = −k(x²+y²)/2+A1·z+A2·z². Here e0 is the in-plane strain at mid-plane, k the curvature (positive for a convex top face), and A1+2·A2·z the strain along z.

For two uniformly doped layers meeting at z = fH, zero net force and moment give the in-plane stress at fractional height v = z/H, in units of Mη, as 6f(1−f)(v−1/2)+1−f in the bottom layer and 6f(1−f)(v−1/2)−f in the top layer. M is the biaxial modulus, and η is the top layer's stress-free in-plane strain minus the bottom layer's. Tension is positive. The theorems take their variables to be positive.
-/

open Real

namespace BowAndStressOfAFree

/-- The displacements satisfy ∂u_x/∂z = −∂u_z/∂x, so the xz shear strain is zero. -/
theorem shear_strain_xz_vanishes (x y z H A1 A2 k e0 : ℝ) (hx : 0 < x) (hy : 0 < y) (hz : 0 < z) (hH : 0 < H)
    (hA1 : 0 < A1) (hA2 : 0 < A2) (hk : 0 < k) (he0 : 0 < e0) :
    deriv (fun z ↦ x * (e0 + k * (z - H / 2))) z = -deriv (fun x ↦ (-k) * (x ^ 2 + y ^ 2) / 2 + A1 * z + A2 * z ^ 2) x := by
  have hder1 : HasDerivAt (fun z ↦ x * (e0 + k * (z - H / 2))) _ z :=
    ((((hasDerivAt_id' _).sub_const (H / 2)).const_mul k).const_add e0).const_mul x
  have hder2 : HasDerivAt (fun x ↦ (-k) * (x ^ 2 + y ^ 2) / 2 + A1 * z + A2 * z ^ 2) _ x :=
    ((((((hasDerivAt_id' _).fun_pow 2).add_const (y ^ 2)).const_mul (-k)).div_const 2).add_const (A1 * z)).add_const (A2 * z ^ 2)
  rw [hder1.deriv, hder2.deriv]
  ring

/-- The bow, u_z at the centre minus u_z at the rim point (Rr, 0) for the same z, equals k·Rr²/2. -/
theorem bow_eq_half_curvature_mul_radius_sq (z A1 A2 k Rr : ℝ) (hz : 0 < z) (hA1 : 0 < A1) (hA2 : 0 < A2) (hk : 0 < k) (hRr : 0 < Rr) :
    (-k) * (0 ^ 2 + 0 ^ 2) / 2 + A1 * z + A2 * z ^ 2 - ((-k) * (Rr ^ 2 + 0 ^ 2) / 2 + A1 * z + A2 * z ^ 2) = k * Rr ^ 2 / 2 := by
  ring

/-- The quadratic strain term (∂u_z/∂x)²/2 at x = Rr, divided by the bending strain kH/2 of a face, equals twice the bow k·Rr²/2 divided by the thickness H. -/
theorem quadratic_to_bending_strain_ratio_eq_twice_bow_over_thickness (y z H A1 A2 k Rr : ℝ) (hy : 0 < y) (hz : 0 < z) (hH : 0 < H) (hA1 : 0 < A1)
    (hA2 : 0 < A2) (hk : 0 < k) (hRr : 0 < Rr) :
    (deriv (fun x ↦ (-k) * (x ^ 2 + y ^ 2) / 2 + A1 * z + A2 * z ^ 2) Rr) ^ 2 / 2 / (k * H / 2) = 2 * (k * Rr ^ 2 / 2) / H := by
  have hder : HasDerivAt (fun x ↦ (-k) * (x ^ 2 + y ^ 2) / 2 + A1 * z + A2 * z ^ 2) _ Rr :=
    ((((((hasDerivAt_id' _).fun_pow 2).add_const (y ^ 2)).const_mul (-k)).div_const 2).add_const (A1 * z)).add_const (A2 * z ^ 2)
  rw [hder.deriv]
  field_simp
  ring

/-- On the bottom face (v = 0), the stress of the two-layer plate in units of Mη is (1−f)(1−3f). -/
theorem two_layer_stress_at_bottom_face (f : ℝ) (hf : 0 < f) :
    6 * f * (1 - f) * (0 - 1 / 2) + 1 - f = (1 - f) * (1 - 3 * f) := by
  ring

/-- At the interface (v = f), the stress in the bottom layer in units of Mη is (1−f)(1−3f+6f²). -/
theorem two_layer_stress_just_below_interface (f : ℝ) (hf : 0 < f) :
    6 * f * (1 - f) * (f - 1 / 2) + 1 - f = (1 - f) * (1 - 3 * f + 6 * f ^ 2) := by
  ring

/-- At the interface (v = f), the stress in the top layer in units of Mη is −f(4−9f+6f²). -/
theorem two_layer_stress_just_above_interface (f : ℝ) (hf : 0 < f) :
    6 * f * (1 - f) * (f - 1 / 2) - f = (-f) * (4 - 9 * f + 6 * f ^ 2) := by
  ring

/-- On the top face (v = 1), the stress of the two-layer plate in units of Mη is f(2−3f). -/
theorem two_layer_stress_at_top_face (f : ℝ) (hf : 0 < f) :
    6 * f * (1 - f) * (1 - 1 / 2) - f = f * (2 - 3 * f) := by
  ring

/-- At f = 1, where the top layer's thickness vanishes, the expression for its stress in units of Mη equals −1, independently of v. -/
theorem top_layer_stress_at_vanishing_layer_thickness (v : ℝ) (hv : 0 < v) :
    6 * 1 * (1 - 1) * (v - 1 / 2) - 1 = -1 := by
  ring

end BowAndStressOfAFree
